import Mathlib

/-!
# Free Flight and Impact Ionisation of a Hot Hole

A hole in a semiconductor is accelerated from rest by a uniform, constant electric field. In each path element dx it collides with a phonon with probability dx/lam, where the mean free path lam depends neither on energy nor on field. The distance covered along the field since the start of the flight is x, and exp(−x/lam) is the probability that no collision has occurred up to x.

A hole with enough energy can ionise: it turns into two holes and one electron. Along one fixed direction, p1 and p2 are the momentum components of the two final holes and p3 is that of the electron. Hole momentum is minus the crystal momentum of the missing electron, and all momenta are measured from the band extremum.
-/

open Real

namespace FreeFlightAndImpactIonisationOf

/-- The derivative of the collision-free probability exp(−x/lam) with respect to the distance x is minus this probability divided by the mean free path. -/
theorem deriv_collision_free_probability (x lam : ℝ) (hx : 0 < x) (hlam : 0 < lam) :
    deriv (fun x ↦ exp ((-x) / lam)) x = (-exp ((-x) / lam)) / lam := by
  have hder : HasDerivAt (fun x ↦ exp ((-x) / lam)) _ x :=
    ((hasDerivAt_id' _).fun_neg.div_const lam).exp
  rw [hder.deriv]
  ring

/-- Three times the sum of the squares of the three final momentum components equals the square of their total plus the squares of their three pairwise differences. -/
theorem three_mul_sum_sq_momenta_eq_sq_total_add_sq_differences (p1 p2 p3 : ℝ) :
    3 * (p1 ^ 2 + p2 ^ 2 + p3 ^ 2) = (p1 + p2 + p3) ^ 2 + (p1 - p2) ^ 2 + (p2 - p3) ^ 2 + (p3 - p1) ^ 2 := by
  ring

end FreeFlightAndImpactIonisationOf
